import Mathlib

/-!
# Layer ratio of vertical-gate and vertical-channel memory arrays

Two three-dimensional memory arrays are compared at equal stored bits per chip area, with equal bits per cell and only the cell area counted. In the vertical-channel array, holes form a hexagonal lattice with nearest-centre distance q and repeat vectors (q, 0) and (q/2, √3q/2); m and n are the coefficients of these vectors. In the vertical-gate array, gates stand between channel strips, and each crossing of a strip and a word line is one cell. There, w is the smallest usable channel width, g the smallest usable gate width, t the smallest usable thickness of one storage stack, and b the pitch of the gate columns along the strips. With the strip pitch at its floor w + g + 2t, the ratio of vertical-gate to vertical-channel layer numbers, before rounding, is r_min = 2(w + g + 2t)b/(√3q²).
-/

open Real

namespace LayerRatioOfVerticalGateAnd

/-- The squared length of the hexagonal lattice vector with coefficients m and n is q²(m² + mn + n²). -/
theorem hexagonal_lattice_vector_length_sq (q m n : ℝ) (hq : 0 < q) :
    (m * q + n * q / 2) ^ 2 + (n * √3 * q / 2) ^ 2 = q ^ 2 * (m ^ 2 + m * n + n ^ 2) := by
  field_simp
  rw [Real.sq_sqrt (by positivity)]
  ring

/-- Half a channel, a storage stack, a gate, a second storage stack and another half channel have the total width w + g + 2t. -/
theorem strip_period_width_sum (w g t : ℝ) (hw : 0 < w) (hg : 0 < g) (ht : 0 < t) :
    w / 2 + t + g + t + w / 2 = w + g + 2 * t := by
  ring

/-- The derivative of r_min with respect to the stack thickness t, at fixed w, g, b and q, is 4b/(√3q²). -/
theorem deriv_min_layer_ratio_wrt_stack_thickness (b q w g t : ℝ) (hb : 0 < b) (hq : 0 < q) (hw : 0 < w) (hg : 0 < g) (ht : 0 < t) :
    deriv (fun t ↦ 2 * (w + g + 2 * t) * b / (√3 * q ^ 2)) t = 4 * b / (√3 * q ^ 2) := by
  have hder : HasDerivAt (fun t ↦ 2 * (w + g + 2 * t) * b / (√3 * q ^ 2)) _ t :=
    (((((hasDerivAt_id' _).const_mul 2).const_add (w + g)).const_mul 2).mul_const b).div_const (√3 * q ^ 2)
  rw [hder.deriv]
  ring

/-- The derivative of r_min with respect to the channel width w, at fixed g, t, b and q, is 2b/(√3q²). -/
theorem deriv_min_layer_ratio_wrt_channel_width (b q w g t : ℝ) (hb : 0 < b) (hq : 0 < q) (hw : 0 < w) (hg : 0 < g) (ht : 0 < t) :
    deriv (fun w ↦ 2 * (w + g + 2 * t) * b / (√3 * q ^ 2)) w = 2 * b / (√3 * q ^ 2) := by
  have hder : HasDerivAt (fun w ↦ 2 * (w + g + 2 * t) * b / (√3 * q ^ 2)) _ w :=
    (((((hasDerivAt_id' _).add_const g).add_const (2 * t)).const_mul 2).mul_const b).div_const (√3 * q ^ 2)
  rw [hder.deriv]
  ring

end LayerRatioOfVerticalGateAnd
